import Mathlib

/-!
# Electron runaway from F₂ depletion in an excimer discharge: steps toward the correction for finite initial electron density

In a uniform excimer discharge, electrons (density n) and F₂ (density F) start at n₀, F₀ and are lost only by dissociative attachment, with constant rate coefficient k. The only source, ionisation, has constant frequency kF₀ per electron. Thus dn/dt = k(F₀−F)n and dF/dt = −kFn. With f = F/F₀, u = −ln f, ε = n₀/F₀ and τ = kF₀t, this gives du/dτ = n/F₀ = ε+g(u), where g(u) = u−1+exp(−u). The scaled runaway time, defined by a depletion threshold, is the integral of 1/(ε+g(u)) from u = 0 to that threshold.

Here qq = ε+u²/2 is the truncated denominator, and rr = u²/2−g(u) is its excess over the full denominator qq−rr. In the arctangent theorem, b = √(2ε) and w stands for u; in the last theorem, w stands for g(u).
-/

open Real

namespace ElectronRunawayFromFDepletionIn

/-- For f > 0, the scaled electron gain (n − n₀)/F₀ = f − 1 − ln f has a derivative with respect to f that, multiplied by −f, equals 1 − f. This is the ratio of the two rate equations, dn/dF = 1 − F₀/F, in scaled form. -/
theorem electron_gain_satisfies_depletion_equation (f : ℝ) (hf : 0 < f) :
    deriv (fun f ↦ f - 1 - log f) f * (-f) = 1 - f := by
  have hder : HasDerivAt (fun f ↦ f - 1 - log f) _ f :=
    ((hasDerivAt_id' _).sub_const 1).fun_sub ((hasDerivAt_id' _).log (by positivity))
  rw [hder.deriv]
  field_simp
  ring

/-- For u > 0, substituting the remaining F₂ fraction f = exp(−u) into the scaled electron gain f − 1 − ln f gives g(u) = u − 1 + exp(−u). -/
theorem electron_gain_in_logarithmic_depletion (u : ℝ) (hu : 0 < u) :
    exp (-u) - 1 - log (exp (-u)) = u - 1 + exp (-u) := by
  simp
  ring

/-- For u > 0, the derivative of g(u) with respect to u is 1 − exp(−u), the fraction of F₂ consumed. -/
theorem electron_gain_derivative_eq_consumed_fraction (u : ℝ) (hu : 0 < u) :
    deriv (fun u ↦ u - 1 + exp (-u)) u = 1 - exp (-u) := by
  have hder : HasDerivAt (fun u ↦ u - 1 + exp (-u)) _ u :=
    ((hasDerivAt_id' _).sub_const 1).fun_add (hasDerivAt_id' _).fun_neg.exp
  rw [hder.deriv]
  ring

/-- For positive u, rr and qq with qq − rr ≠ 0, the integrand 1/(qq − rr) of the runaway time is the sum of the truncated part 1/qq, the cubic part u³/(6 qq²) and the remainder rr²/((qq − rr) qq²) − (u³/6 − rr)/qq². -/
theorem runaway_integrand_splits_into_three_parts (u rr qq : ℝ) (hu : 0 < u) (hrr : 0 < rr) (hqq : 0 < qq) (hne : qq - rr ≠ 0)
    (hne1 : (qq - rr) * qq ^ 2 ≠ 0) :
    1 / (qq - rr) = 1 / qq + u ^ 3 / (6 * qq ^ 2) + rr ^ 2 / ((qq - rr) * qq ^ 2) - (u ^ 3 / 6 - rr) / qq ^ 2 := by
  field_simp
  ring

/-- For positive b and w, the derivative of (2/b) arctan(w/b) with respect to w is the truncated integrand 2/(b² + w²). -/
theorem arctan_is_antiderivative_of_truncated_integrand (b w : ℝ) (hb : 0 < b) (hw : 0 < w) :
    deriv (fun w ↦ 2 / b * arctan (w / b)) w = 2 / (b ^ 2 + w ^ 2) := by
  have hder : HasDerivAt (fun w ↦ 2 / b * arctan (w / b)) _ w :=
    ((hasDerivAt_id' _).div_const b).arctan.const_mul (2 / b)
  rw [hder.deriv]
  field_simp

/-- For positive u and w, the expression (u³/6)²/(w (u²/2)²) + (u⁴/24)/(u²/2)², which serves to bound the remainder of the integrand, equals u²/(9w) + 1/6. -/
theorem remainder_bound_expression_simplifies (u w : ℝ) (hu : 0 < u) (hw : 0 < w) :
    (u ^ 3 / 6) ^ 2 / (w * (u ^ 2 / 2) ^ 2) + u ^ 4 / 24 / (u ^ 2 / 2) ^ 2 = u ^ 2 / (9 * w) + 1 / 6 := by
  field_simp
  ring

end ElectronRunawayFromFDepletionIn
